# Squared Wigner 3j symbols: primes in the denominator are at most j₁+j₂+j₃+1, primes in the numerator can be larger

The 3j symbol is taken here to be the real number given by Racah's formula, and zero when the selection rules fail. The formula is the definition; it is not derived from the coupling of angular momentum states. To allow half-integer spins, all arguments are doubled, which makes them integers: $a,b,c=2j_1,2j_2,2j_3$ and $\alpha,\beta,\gamma=2m_1,2m_2,2m_3$. Write $J=j_1+j_2+j_3$ and $F=(J+1)!$.

```lean
import Mathlib

open Finset

namespace WignerThreeJPrimes

noncomputable section

/-- The factorial `(n/2)!` for an even integer `n ≥ 0`, where `n` is a doubled argument. -/
def halfFact (n : ℤ) : ℕ := (n / 2).toNat.factorial
```

`halfFact n` is $(n/2)!$, so `halfFact (a + b + c + 2)` is $F$.

```lean
/-- The reciprocal factorial `1/(n/2)!` for even `n`, taken to be zero when `n` is negative. -/
def invHalfFact (n : ℤ) : ℚ := if n < 0 then 0 else 1 / (halfFact n : ℚ)
```

This is $1/(n/2)!$, with the usual convention that the reciprocal factorial of a negative integer is zero.

```lean
/-- The selection rules for `a, b, c = 2j₁, 2j₂, 2j₃` and `α, β, γ = 2m₁, 2m₂, 2m₃`:
triangle condition, parity, range of the projections and zero total projection. -/
structure Admissible (a b c α β γ : ℤ) : Prop where
  tri₁ : a ≤ b + c
  tri₂ : b ≤ c + a
  tri₃ : c ≤ a + b
  parity : 2 ∣ a + b + c
  parity₁ : 2 ∣ a + α
  parity₂ : 2 ∣ b + β
  range₁ : -a ≤ α ∧ α ≤ a
  range₂ : -b ≤ β ∧ β ≤ b
  range₃ : -c ≤ γ ∧ γ ≤ c
  total : α + β + γ = 0
```

`Admissible` collects the selection rules. The parity conditions make $J$, $j_1+m_1$ and $j_2+m_2$ integers; with $m_1+m_2+m_3=0$, so is $j_3+m_3$.

```lean
/-- The product of the nine factorials in the numerator under Racah's square root. -/
def racahNum (a b c α β γ : ℤ) : ℕ :=
  halfFact (a + b - c) * halfFact (a - b + c) * halfFact (-a + b + c) *
    halfFact (a + α) * halfFact (a - α) * halfFact (b + β) * halfFact (b - β) *
    halfFact (c + γ) * halfFact (c - γ)
```

These are the nine factorials in the numerator under Racah's root. Call their product $A$.

```lean
/-- The quantity under Racah's square root: nine factorials over `(j₁+j₂+j₃+1)!`. -/
def racahWeight (a b c α β γ : ℤ) : ℚ :=
  (racahNum a b c α β γ : ℚ) / (halfFact (a + b + c + 2) : ℚ)
```

The quantity under the root is $w=A/F$, a rational number (`ℚ`).

```lean
/-- Racah's alternating single sum over products of six reciprocal factorials. -/
def racahSum (a b c α β : ℤ) : ℚ :=
  ∑ k ∈ range (((a + b - c) / 2).toNat + 1), (-1) ^ k *
    (invHalfFact (2 * (k : ℤ)) * invHalfFact (a + b - c - 2 * k) *
      invHalfFact (a - α - 2 * k) * invHalfFact (b + β - 2 * k) *
      invHalfFact (c - b + α + 2 * k) * invHalfFact (c - a - β + 2 * k))
```

This is Racah's sum, with $k$ running from $0$ to $j_1+j_2-j_3$:
$$S=\sum_k\frac{(-1)^k}{k!\,(j_1+j_2-j_3-k)!\,(j_1-m_1-k)!\,(j_2+m_2-k)!\,(j_3-j_2+m_1+k)!\,(j_3-j_1-m_2+k)!}.$$

```lean
open Classical in
/-- The Wigner 3j symbol with doubled arguments, given by Racah's formula when the selection
rules hold and equal to zero otherwise. -/
def threeJ (a b c α β γ : ℤ) : ℝ :=
  if Admissible a b c α β γ then
    (-1 : ℝ) ^ ((a - b - γ) / 2) * √(racahWeight a b c α β γ : ℝ) * (racahSum a b c α β : ℝ)
  else 0
```

For admissible arguments the symbol is $(-1)^{j_1-j_2-m_3}\sqrt{w}\,S$.

```lean
/-- When the selection rules hold, the squared 3j symbol is the rational number formed by
Racah's factorial prefactor times the square of his sum. -/
theorem threeJ_sq {a b c α β γ : ℤ} (h : Admissible a b c α β γ) :
    threeJ a b c α β γ ^ 2 =
      ((racahWeight a b c α β γ * racahSum a b c α β ^ 2 : ℚ) : ℝ) := by
  have hw : (0 : ℝ) ≤ (racahWeight a b c α β γ : ℝ) :=
    Rat.cast_nonneg.mpr (by unfold racahWeight; positivity)
  have hs : ((-1 : ℝ) ^ ((a - b - γ) / 2)) ^ 2 = 1 := by
    rcases Int.even_or_odd ((a - b - γ) / 2) with h | h
    · rw [h.neg_one_zpow]; norm_num
    · rw [h.neg_one_zpow]; norm_num
  unfold threeJ
  rw [if_pos h, mul_pow, mul_pow, Real.sq_sqrt hw, hs, one_mul, Rat.cast_mul, Rat.cast_pow]
```

The hypothesis `h` says that the selection rules hold. Since $w\ge 0$, squaring removes both the root and the sign, which leaves $wS^2$. In the code, `hw` and `hs` are these two facts. The outer `ℝ` marks a rational number regarded as real.

```lean
/-- A reciprocal factorial becomes an integer when multiplied by the factorial of an argument
at least as large. -/
theorem invHalfFact_mul {n m : ℤ} (h : n ≤ m) :
    ∃ z : ℤ, invHalfFact n * (halfFact m : ℚ) = z := by
  unfold invHalfFact
  split_ifs with hn
  · exact ⟨0, by simp⟩
  · obtain ⟨d, hd⟩ : halfFact n ∣ halfFact m := Nat.factorial_dvd_factorial (by omega)
    have h0 : (halfFact n : ℚ) ≠ 0 := Nat.cast_ne_zero.mpr (Nat.factorial_ne_zero _)
    refine ⟨d, ?_⟩
    rw [hd]
    push_cast
    field_simp
```

If $n\le m$, then $(n/2)!$ divides $(m/2)!$, so $(m/2)!/(n/2)!$ is an integer. For negative $n$ the product is zero.

```lean
/-- When the selection rules hold, Racah's sum times the sixth power of `(j₁+j₂+j₃+1)!` is
an integer. -/
theorem racahSum_integral {a b c α β γ : ℤ} (h : Admissible a b c α β γ) :
    ∃ N : ℤ, racahSum a b c α β * (halfFact (a + b + c + 2) : ℚ) ^ 6 = N := by
  obtain ⟨t1, t2, t3, -, -, -, r1, r2, -, -⟩ := h
  unfold racahSum
  rw [Finset.sum_mul]
  -- each of the six factorials in a term is cleared by one factor
  have key : ∀ k ∈ range (((a + b - c) / 2).toNat + 1), ∃ z : ℤ, (-1) ^ k *
      (invHalfFact (2 * (k : ℤ)) * invHalfFact (a + b - c - 2 * k) *
        invHalfFact (a - α - 2 * k) * invHalfFact (b + β - 2 * k) *
        invHalfFact (c - b + α + 2 * k) * invHalfFact (c - a - β + 2 * k)) *
      (halfFact (a + b + c + 2) : ℚ) ^ 6 = z := by
    intro k hk
    have hk' : 2 * (k : ℤ) ≤ a + b - c := by
      have := Finset.mem_range.mp hk
      omega
    obtain ⟨z1, h1⟩ := invHalfFact_mul (n := 2 * (k : ℤ)) (m := a + b + c + 2) (by omega)
    obtain ⟨z2, h2⟩ := invHalfFact_mul (n := a + b - c - 2 * k) (m := a + b + c + 2) (by omega)
    obtain ⟨z3, h3⟩ := invHalfFact_mul (n := a - α - 2 * k) (m := a + b + c + 2) (by omega)
    obtain ⟨z4, h4⟩ := invHalfFact_mul (n := b + β - 2 * k) (m := a + b + c + 2) (by omega)
    obtain ⟨z5, h5⟩ := invHalfFact_mul (n := c - b + α + 2 * k) (m := a + b + c + 2) (by omega)
    obtain ⟨z6, h6⟩ := invHalfFact_mul (n := c - a - β + 2 * k) (m := a + b + c + 2) (by omega)
    refine ⟨(-1) ^ k * (z1 * z2 * z3 * z4 * z5 * z6), ?_⟩
    push_cast
    rw [← h1, ← h2, ← h3, ← h4, ← h5, ← h6]
    ring
  choose! z hz using key
  exact ⟨∑ k ∈ range (((a + b - c) / 2).toNat + 1), z k, by
    push_cast
    exact Finset.sum_congr rfl hz⟩
```

Each term of $S$ has six reciprocal factorials. Their arguments are all at most $J+1$: for example, $k\le j_1+j_2-j_3$ gives $j_3-j_2+m_1+k\le j_1+m_1\le 2j_1\le J$. One factor $F$ therefore clears each factorial, and $N=F^6S$ is an integer. The tactic `omega`, which proves statements of linear integer arithmetic, checks the six inequalities.

```lean
/-- A prime dividing `(n/2)!` is at most `n/2`. -/
theorem prime_le_of_dvd_halfFact {p : ℕ} (hp : p.Prime) {n : ℤ} (h : p ∣ halfFact n) :
    2 * (p : ℤ) ≤ n := by
  have h1 : p ≤ (n / 2).toNat := hp.dvd_factorial.mp h
  have h2 := hp.pos
  omega
```

A prime dividing $r!$ divides one of $1,\dots,r$, so it is at most $r$. Here $r=n/2$.

```lean
/-- Every squared 3j symbol is `(A/B) N²` with `N` an integer and `A`, `B` natural numbers
whose prime factors are all at most `j₁+j₂+j₃+1`. -/
theorem threeJ_sq_storage (a b c α β γ : ℤ) :
    ∃ (A B : ℕ) (N : ℤ), threeJ a b c α β γ ^ 2 = (A : ℝ) / (B : ℝ) * (N : ℝ) ^ 2 ∧
      ∀ p : ℕ, p.Prime → p ∣ A * B → (p : ℤ) ≤ (a + b + c) / 2 + 1 := by
  by_cases h : Admissible a b c α β γ
  · obtain ⟨N, hN⟩ := racahSum_integral h
    refine ⟨racahNum a b c α β γ, halfFact (a + b + c + 2) ^ 13, N, ?_, ?_⟩
    · have h0 : (halfFact (a + b + c + 2) : ℚ) ≠ 0 :=
        Nat.cast_ne_zero.mpr (Nat.factorial_ne_zero _)
      have e : racahWeight a b c α β γ * racahSum a b c α β ^ 2 =
          (racahNum a b c α β γ : ℚ) / (halfFact (a + b + c + 2) : ℚ) ^ 13 * (N : ℚ) ^ 2 := by
        rw [← hN, racahWeight]
        field_simp
      rw [threeJ_sq h, e]
      push_cast
      rfl
    · intro p hp hd
      obtain ⟨t1, t2, t3, -, -, -, r1, r2, r3, -⟩ := h
      rcases hp.dvd_mul.mp hd with hA | hB
      · simp only [racahNum, hp.dvd_mul, or_assoc] at hA
        rcases hA with h | h | h | h | h | h | h | h | h <;>
          (have := prime_le_of_dvd_halfFact hp h; omega)
      · have := prime_le_of_dvd_halfFact hp (hp.dvd_of_dvd_pow hB)
        omega
  · refine ⟨1, 1, 0, by simp [threeJ, h], ?_⟩
    intro p hp hd
    exact absurd (Nat.dvd_one.mp (by simpa using hd)) hp.ne_one
```

Substituting $S=N/F^6$ gives
$$wS^2=\frac{A}{F}\cdot\frac{N^2}{F^{12}}=\frac{A}{B}N^2,\qquad B=F^{13}.$$
The nine factorials in $A$ also have arguments at most $J+1$, so every prime dividing $AB$ is at most $J+1$. When the selection rules fail, $A=B=1$ and $N=0$ serve. Each squared symbol is thus represented by a list of exponents for the primes up to $J+1$ together with one integer $N$, both depending on the symbol; if no prime is that small, the list is empty. The theorem bounds neither the exponents nor the size of $N$.

```lean
/-- Every squared 3j symbol is rational, and in lowest terms its denominator has only prime
factors at most `j₁+j₂+j₃+1`. -/
theorem threeJ_sq_rational (a b c α β γ : ℤ) :
    ∃ q : ℚ, threeJ a b c α β γ ^ 2 = (q : ℝ) ∧
      ∀ p : ℕ, p.Prime → p ∣ q.den → (p : ℤ) ≤ (a + b + c) / 2 + 1 := by
  obtain ⟨A, B, N, h, hp⟩ := threeJ_sq_storage a b c α β γ
  refine ⟨Rat.divInt (A * N ^ 2) B, ?_, ?_⟩
  · rw [h, Rat.divInt_eq_div]
    push_cast
    ring
  · intro p hpp hd
    -- reducing the fraction can only remove factors from `B`
    have hden : (Rat.divInt (A * N ^ 2) B).den ∣ B :=
      Int.natCast_dvd_natCast.mp (Rat.den_dvd _ _)
    exact hp p hpp (dvd_mul_of_dvd_right (hd.trans hden) A)
```

`q.den` is the denominator of $q$ in lowest terms. Writing the square as $AN^2/B$ and cancelling common factors can only remove primes from $B$, so the bound survives. It says nothing about the numerator, where $N^2$ may bring in other primes.

```lean
/-- The squared symbol `(4 2 4; -1 0 1)²` equals `289/13860`. -/
theorem threeJ_sq_424 : threeJ 8 4 8 (-2) 0 2 ^ 2 = 289 / 13860 := by
  have h : Admissible 8 4 8 (-2) 0 2 := by constructor <;> norm_num
  -- the numerals at which the factorials are evaluated
  have t2 : Int.toNat 2 = 2 := rfl
  have t3 : Int.toNat 3 = 3 := rfl
  have t4 : Int.toNat 4 = 4 := rfl
  have t5 : Int.toNat 5 = 5 := rfl
  have t6 : Int.toNat 6 = 6 := rfl
  have t11 : Int.toNat 11 = 11 := rfl
  have e : racahWeight 8 4 8 (-2) 0 2 * racahSum 8 4 8 (-2) 0 ^ 2 = 289 / 13860 := by
    norm_num [racahWeight, racahNum, racahSum, halfFact, invHalfFact,
      Finset.sum_range_succ, Nat.factorial, t2, t3, t4, t5, t6, t11]
  rw [threeJ_sq h, e]
  norm_num
```

For $(4\,2\,4;-1\,0\,1)$ we have $F=11!$ and
$$w=\frac{(2!)^4\,6!\,(3!)^2(5!)^2}{11!}=\frac{11520}{77},\qquad S=\frac1{480}-\frac1{48}+\frac1{144}=-\frac{17}{1440}.$$
Hence $wS^2=289/13860$. The denominator is $2^2\cdot3^2\cdot5\cdot7\cdot11$, within the bound $J+1=11$, while the numerator is $17^2$. The 17 arises from adding the terms of $S$, not from any factorial. Lean evaluates the same expression with `norm_num`.

```lean
/-- The value `(4 2 4; -1 0 1)²` is not a product of integer powers of primes below 17. -/
theorem threeJ_sq_424_not_in_table :
    ¬ ∃ e : ℕ → ℤ, threeJ 8 4 8 (-2) 0 2 ^ 2 =
      ∏ p ∈ (range 17).filter Nat.Prime, (p : ℝ) ^ (e p) := by
  rintro ⟨e, he⟩
  have p17 : Nat.Prime 17 := by norm_num
  -- such a product is a ratio of two integers prime to 17
  have key : ∃ m n : ℕ, ¬ 17 ∣ m ∧ ¬ 17 ∣ n ∧
      (∏ p ∈ (range 17).filter Nat.Prime, (p : ℝ) ^ (e p)) * (n : ℝ) = m := by
    refine Finset.prod_induction _
      (fun x : ℝ => ∃ m n : ℕ, ¬ 17 ∣ m ∧ ¬ 17 ∣ n ∧ x * (n : ℝ) = m) ?_ ?_ ?_
    · rintro x y ⟨m, n, hm, hn, h⟩ ⟨m', n', hm', hn', h'⟩
      refine ⟨m * m', n * n', fun d => (p17.dvd_mul.mp d).elim hm hm',
        fun d => (p17.dvd_mul.mp d).elim hn hn', ?_⟩
      push_cast
      rw [← h, ← h']
      ring
    · exact ⟨1, 1, by norm_num, by norm_num, by norm_num⟩
    · intro p hp
      obtain ⟨hlt, hpp⟩ : p < 17 ∧ p.Prime := by simpa using hp
      have h17 : ¬ 17 ∣ p := fun d => absurd (Nat.le_of_dvd hpp.pos d) (by omega)
      have hpow : ∀ k : ℕ, ¬ 17 ∣ p ^ k := fun k d => h17 (p17.dvd_of_dvd_pow d)
      have hp0 : (p : ℝ) ≠ 0 := Nat.cast_ne_zero.mpr hpp.ne_zero
      obtain ⟨k, hk | hk⟩ := (e p).eq_nat_or_neg
      · exact ⟨p ^ k, 1, hpow k, by norm_num, by rw [hk]; simp⟩
      · refine ⟨1, p ^ k, by norm_num, hpow k, ?_⟩
        rw [hk, zpow_neg, zpow_natCast]
        push_cast
        exact inv_mul_cancel₀ (pow_ne_zero k hp0)
  obtain ⟨m, n, hm, -, h⟩ := key
  rw [← he, threeJ_sq_424] at h
  have h1 : (289 : ℝ) * n = 13860 * m := by linarith
  have h2 : 289 * n = 13860 * m := by exact_mod_cast h1
  omega

end

end WignerThreeJPrimes
```

The function `e` assigns an integer exponent, positive or negative, to each prime below 17. Suppose the value were such a product. Each factor is a ratio of natural numbers not divisible by 17, and because 17 is prime, so is the whole product, say $m/n$; `Finset.prod_induction` carries out this step. Then $289\,n=13860\,m$, so 17 divides $13860\,m$. It divides neither $13860$ nor $m$, a contradiction.

If a program stores squared 3j symbols exactly as lists of prime exponents, the primes up to $J+1$ are enough for the denominator of each single symbol, but the numerator may need larger primes or a separate integer factor.

```lean
#print axioms WignerThreeJPrimes.threeJ_sq_rational
-- 'WignerThreeJPrimes.threeJ_sq_rational' depends on axioms: [propext, Classical.choice, Quot.sound]
#print axioms WignerThreeJPrimes.threeJ_sq_424_not_in_table
-- 'WignerThreeJPrimes.threeJ_sq_424_not_in_table' depends on axioms: [propext, Classical.choice, Quot.sound]
```
